import Mathlib

/-!
# Fractional occupation in a one-exponent Hartree–Fock model of a two-electron ion

A fixed point nucleus of charge Zs binds nonrelativistic electrons, treated in Hartree–Fock theory in atomic units. Two spin orbitals of opposite spin share a normalised spatial factor proportional to exp(−z·r), where r is the distance from the nucleus. One is fully occupied; the other has occupation n, physically between 0 and 1.

The following expressions are taken as given. The energy at exponent z is W(n,z) = (1+n)(z²/2 − Zs·z) + 5nz/8, where 5z/8 is the Coulomb integral. The variably occupied orbital has orbital energy ε(z) = z²/2 − Zs·z + 5z/8. Minimising W over z gives the relaxed exponent zn = Zs − 5n/(8(1+n)).

The relaxed energy at occupation n is En, also written E(n). The ionisation energy is I = E(0) − E(1), and its Koopmans value is −ε at the relaxed exponent for n = 1.
-/

open Real

namespace FractionalOccupationInAOneExponent

/-- For occupation n > 0, the energy W evaluated at the relaxed exponent zn = Zs − 5n/(8(1+n)) equals En = −(1+n)·zn²/2. -/
theorem energy_at_relaxed_exponent (Zs n zn En : ℝ) (hZs : 0 < Zs) (hn : 0 < n) (ezn : zn = Zs - 5 * n / (8 * (1 + n)))
    (eEn : En = (-(1 + n)) * zn ^ 2 / 2) :
    (1 + n) * (zn ^ 2 / 2 - Zs * zn) + 5 * n * zn / 8 = En := by
  subst eEn ezn
  field_simp
  ring

/-- For n > 0, the derivative of the relaxed exponent with respect to the occupation n is −5/(8(1+n)²). -/
theorem deriv_relaxed_exponent_wrt_occupation (Zs n : ℝ) (hZs : 0 < Zs) (hn : 0 < n) :
    deriv (fun n ↦ Zs - 5 * n / (8 * (1 + n))) n = (-5) / (8 * (1 + n) ^ 2) := by
  have hder : HasDerivAt (fun n ↦ Zs - 5 * n / (8 * (1 + n))) _ n :=
    (((hasDerivAt_id' _).const_mul 5).fun_div (((hasDerivAt_id' _).const_add 1).const_mul 8) (by positivity)).const_sub Zs
  rw [hder.deriv]
  field_simp
  ring

/-- The Koopmans value exceeds the ionisation energy I = E(0) − E(1) by (5/16)²/2 hartree. This difference, the relaxation energy of the model, is the same for every nuclear charge Zs. -/
theorem koopmans_value_sub_ionisation_energy (Zs : ℝ) (hZs : 0 < Zs) :
    (-((Zs - 5 * 1 / (8 * (1 + 1))) ^ 2 / 2 - Zs * (Zs - 5 * 1 / (8 * (1 + 1))) + 5 * (Zs - 5 * 1 / (8 * (1 + 1))) / 8)) - ((-(1 + 0)) * (Zs - 5 * 0 / (8 * (1 + 0))) ^ 2 / 2 - (-(1 + 1)) * (Zs - 5 * 1 / (8 * (1 + 1))) ^ 2 / 2) = (5 / 16) ^ 2 / 2 := by
  ring

/-- At n = 0, where one electron remains, the energy at an exponent z minus the relaxed energy is W(0,z) − E(0) = (z − Zs)²/2. -/
theorem one_electron_energy_excess_at_frozen_exponent (z Zs : ℝ) (hz : 0 < z) (hZs : 0 < Zs) :
    (1 + 0) * (z ^ 2 / 2 - Zs * z) + 5 * 0 * z / 8 - (-(1 + 0)) * (Zs - 5 * 0 / (8 * (1 + 0))) ^ 2 / 2 = (z - Zs) ^ 2 / 2 := by
  ring

/-- For nuclear charge 1, the orbital energy at exponent z factorises as ε(z) = z(z − 3/4)/2. -/
theorem orbital_energy_factorisation_for_hydrogen (z : ℝ) (hz : 0 < z) :
    z ^ 2 / 2 - 1 * z + 5 * z / 8 = z * (z - 3 / 4) / 2 := by
  ring

end FractionalOccupationInAOneExponent
